import Mathlib

/-!
# Heat conduction through a gas in a narrow gap

A dilute ideal gas conducts heat between two parallel walls with a small temperature difference. Its conductivity follows Eucken's model, and the temperature jump at each wall follows from Maxwell's assumption about the incoming molecules.

gs is the ratio of specific heats, kb the Boltzmann constant, ms the molecular mass, ns the number density, vs the mean molecular speed and ls the mean free path, defined by viscosity = ns·ms·vs·ls/2. a1 is the energy accommodation coefficient of the walls and k0s the conductivity of the unconfined gas. Gbs is the number of molecules striking a wall per area and time, multiplied by the temperature derivative of the mean energy per striking molecule.

ps is the gas pressure and phs the pressure at which the gap's effective conductivity is half of k0s. At fixed temperature, ps/(ps + phs) is the effective conductivity divided by k0s.
-/

open Real

namespace HeatConductionThroughAGasIn

/-- Eucken's weighted sum of the translational and internal heat capacities, divided by the heat capacity per molecule at constant volume, equals (9·gs − 5)/4. -/
theorem eucken_factor_from_specific_heat_ratio (gs : ℝ) (hgs : 0 < gs) (hne : gs - 1 ≠ 0) :
    (5 / 2 * 3 / 2 + 1 / (gs - 1) - 3 / 2) * (gs - 1) = (9 * gs - 5) / 4 := by
  field_simp
  ring

/-- The ratio of the temperature jump at a wall to the temperature gradient in the gas, given as (1/a1 − 1/2)·k0s/Gbs, equals the mean free path times (2 − a1)/a1 · (9·gs − 5)/(2·(gs + 1)). -/
theorem temperature_jump_length_in_mean_free_paths (ms gs a1 ns vs ls kb Gbs k0s : ℝ) (hms : 0 < ms) (hgs : 0 < gs) (ha1 : 0 < a1)
    (hns : 0 < ns) (hvs : 0 < vs) (hls : 0 < ls) (hkb : 0 < kb) (hne : gs - 1 ≠ 0)
    (hne1 : Gbs ≠ 0) (eGbs : Gbs = ns * vs / 4 * (kb / (gs - 1) + kb / 2))
    (ek0s : k0s = (9 * gs - 5) / 4 * (ns * ms * vs * ls / 2) * (kb / (gs - 1)) / ms) :
    (1 / a1 - 1 / 2) * k0s / Gbs = (2 - a1) / a1 * (9 * gs - 5) / (2 * (gs + 1)) * ls := by
  subst ek0s eGbs
  grind

/-- With phs held fixed, the pressure times the pressure derivative of the logarithm of ps/(ps + phs) equals phs/(ps + phs). This is the relative sensitivity of the gap's effective conductivity to pressure. -/
theorem relative_pressure_sensitivity_of_conductivity (ps phs : ℝ) (hps : 0 < ps) (hphs : 0 < phs) :
    ps * deriv (fun ps ↦ log (ps / (ps + phs))) ps = phs / (ps + phs) := by
  have hder : HasDerivAt (fun ps ↦ log (ps / (ps + phs))) _ ps :=
    ((hasDerivAt_id' _).fun_div ((hasDerivAt_id' _).add_const phs) (by positivity)).log (by positivity)
  rw [hder.deriv]
  field_simp
  ring

end HeatConductionThroughAGasIn
